import Mathlib

/-!
# Mirror-image rule beyond the Condon approximation: two first-order coefficients

Two electronic states have harmonic wells of equal force constant K, displaced by d along a coordinate q. For a transition dipole proportional to 1 + λ(q − d/2), the ratio of an absorption line weight to the mirrored emission line weight (frequency factors removed) is ((1 − ηx)/(1 + ηx))², where η = λ/(Kd) and x is the absorbed photon energy minus the 0–0 energy. The Condon approximation is η = 0. In the first theorem, t is η and xs is x.

An F centre is modelled as an electron in a hard-walled spherical cavity of radius R₀ + q, with 1s–1p gap U₀R₀²/(R₀ + q)². In the second theorem, t is the breathing displacement q, Rc is the ground-state equilibrium radius R₀, and Es is the gap U₀ at q = 0. Both expressions are taken as given.
-/

open Real

namespace MirrorImageRuleBeyondTheCondon

/-- For a line at x > 0, the absorption to mirrored emission ratio ((1 − ηx)/(1 + ηx))² has derivative −4x with respect to η at η = 0. -/
theorem mirror_ratio_slope_at_condon_limit (xs : ℝ) (hxs : 0 < xs) (hne : 1 + 0 * xs ≠ 0) :
    deriv (fun t ↦ ((1 - t * xs) / (1 + t * xs)) ^ 2) 0 = (-4) * xs := by
  have hder : HasDerivAt (fun t ↦ ((1 - t * xs) / (1 + t * xs)) ^ 2) _ 0 :=
    ((((hasDerivAt_id' _).mul_const xs).const_sub 1).fun_div (((hasDerivAt_id' _).mul_const xs).const_add 1) (by positivity)).fun_pow 2
  rw [hder.deriv]
  ring

/-- For positive R₀ and U₀, the 1s–1p gap U₀R₀²/(R₀ + q)² has derivative −2U₀/R₀ with respect to the breathing displacement q at q = 0. -/
theorem cavity_gap_slope_at_equilibrium_radius (Rc Es : ℝ) (hRc : 0 < Rc) (hEs : 0 < Es) (hne : (Rc + 0) ^ 2 ≠ 0) :
    deriv (fun t ↦ Es * Rc ^ 2 / (Rc + t) ^ 2) 0 = (-2) * Es / Rc := by
  have hder : HasDerivAt (fun t ↦ Es * Rc ^ 2 / (Rc + t) ^ 2) _ 0 :=
    (hasDerivAt_const _ (Es * Rc ^ 2)).fun_div (((hasDerivAt_id' _).const_add Rc).fun_pow 2) (by positivity)
  rw [hder.deriv]
  field_simp
  ring

end MirrorImageRuleBeyondTheCondon
